import Mathlib

/-!
# Hydrogen escape from under a curling film

A layer of thickness hs is etched sideways from under a curling film. Gas released at the front leaves through the liquid-filled gap, whose height at distance x behind the front is g(x) = hs + x²/(2R), with R the film's radius of curvature. Film and substrate are impermeable, gas storage in the gap is neglected, and the dissolved-gas concentration is uniform across the gap and zero at its mouth, x = Ls.

The gap has doubled at x = la = √(2R·hs). Without liquid outflow, the highest bubble-free front speed is proportional to 1/(la·arctan(Ls/la)).

With outflow, Cf is the gas concentration at x, and y is the integral of 1/g from x to Ls. Ds is the gas diffusivity, vs the front speed, Ns the number of formula units per layer volume, qs the gas molecules released per formula unit, and bs the net liquid volume produced per volume of dissolved solid.
-/

open Real

namespace HydrogenEscapeFromUnderACurling

/-- At fixed undercut length, the local exponent of the bubble-free speed limit with respect to the gap-doubling length is −1 + s/((1 + s²)·arctan s), where s = Ls/la. -/
theorem speed_limit_local_exponent_in_gap_doubling_length (Ls la : ℝ) (hLs : 0 < Ls) (hla : 0 < la) :
    la * deriv (fun la ↦ (-log la) - log (arctan (Ls / la))) la = (-1) + Ls / la / ((1 + (Ls / la) ^ 2) * arctan (Ls / la)) := by
  have hder : HasDerivAt (fun la ↦ (-log la) - log (arctan (Ls / la))) _ la :=
    ((hasDerivAt_id' _).log (by positivity)).fun_neg.fun_sub (((hasDerivAt_const _ Ls).fun_div (hasDerivAt_id' _) (by positivity)).arctan.log (by positivity))
  rw [hder.deriv]
  field_simp
  ring

/-- The exponential concentration profile Cf satisfies the flux balance, written in the variable y: diffusion and liquid outflow together carry gas at the rate at which the front produces it. -/
theorem concentration_profile_satisfies_flux_balance_with_outflow (y hs Ds vs qs Ns bs Cf : ℝ) (hy : 0 < y) (hhs : 0 < hs) (hDs : 0 < Ds) (hvs : 0 < vs)
    (hqs : 0 < qs) (hNs : 0 < Ns) (hbs : 0 < bs)
    (eCf : Cf = qs * Ns / bs * (1 - exp ((-bs) * vs * hs * y / Ds))) :
    Ds * deriv (fun y ↦ qs * Ns / bs * (1 - exp ((-bs) * vs * hs * y / Ds))) y + bs * vs * hs * Cf = qs * Ns * vs * hs := by
  subst eCf
  have hder : HasDerivAt (fun y ↦ qs * Ns / bs * (1 - exp ((-bs) * vs * hs * y / Ds))) _ y :=
    ((((hasDerivAt_id' _).const_mul ((-bs) * vs * hs)).div_const Ds).exp.const_sub 1).const_mul (qs * Ns / bs)
  rw [hder.deriv]
  field_simp
  ring

end HydrogenEscapeFromUnderACurling
